import Mathlib

/-!
# Borghini model of thermal mixing: the spin temperature in the high-temperature limit

In thermal mixing, microwaves of angular frequency ω_m saturate part of a narrow, inhomogeneously broadened electron spin resonance line. With fast spectral diffusion and electron–electron–nucleus flips, all nuclear species share one inverse spin temperature β, fixed by lattice relaxation. To first order in the polarisations, the steady-state balance is

β(Dl² + Ds²) + (β − bl)·Lam² = bl·w0·Dl.

Here bl = 1/(k_B T_L) is the inverse lattice temperature, w0 the line's centre angular frequency, Ds its standard deviation, and Dl = w0 − ω_m the detuning. Nuclear leakage enters through Lam² = (4/3) Σ f_n I_n(I_n + 1) ω_n². Species n has spin I_n, Larmor angular frequency ω_n and leakage factor f_n = N_n T_1e/(N_e T_1n), where N counts nuclei (n) or electrons (e) and T_1 denotes their lattice relaxation times. The nuclear enhancement is β/bl, equal to w0·Dl/(Dl² + Ds²) without leakage. The theorems take all their variables positive.
-/

open Real

namespace BorghiniModelOfThermalMixingThe

/-- The inverse spin temperature β = bl·(w0·Dl + Lam²)/(Dl² + Ds² + Lam²) satisfies the high-temperature steady-state balance with nuclear leakage. -/
theorem inverse_spin_temperature_with_leakage_solves_balance (Dl Ds w0 Lam bl : ℝ) (hDl : 0 < Dl) (hDs : 0 < Ds) (hw0 : 0 < w0) (hLam : 0 < Lam)
    (hbl : 0 < bl) :
    bl * (w0 * Dl + Lam ^ 2) / (Dl ^ 2 + Ds ^ 2 + Lam ^ 2) * (Dl ^ 2 + Ds ^ 2) + (bl * (w0 * Dl + Lam ^ 2) / (Dl ^ 2 + Ds ^ 2 + Lam ^ 2) - bl) * Lam ^ 2 = bl * w0 * Dl := by
  field_simp
  ring

/-- The value w0/(2·Ds) minus the leakage-free high-temperature enhancement w0·Dl/(Dl² + Ds²) equals (Dl − Ds)², the squared difference between the detuning and the line's standard deviation, times w0/[2·Ds·(Dl² + Ds²)]. -/
theorem leakage_free_enhancement_deficit_eq_weighted_square (Dl Ds w0 : ℝ) (hDl : 0 < Dl) (hDs : 0 < Ds) (hw0 : 0 < w0) :
    w0 / (2 * Ds) - w0 * Dl / (Dl ^ 2 + Ds ^ 2) = w0 * (Dl - Ds) ^ 2 / (2 * Ds * (Dl ^ 2 + Ds ^ 2)) := by
  field_simp
  ring

end BorghiniModelOfThermalMixingThe
